import Mathlib

/-!
# Strain energy of a coherent InGaN layer on m-plane and c-plane GaN

A thin InGaN layer with indium fraction x grows coherently on rigid GaN, either on an m-plane sidewall or on a c-plane surface. It is linearly elastic and free of shear, with stiffnesses independent of x.

s11, s12, s13 and s33 are the elastic stiffnesses C₁₁, C₁₂, C₁₃ and C₃₃. ea and ec are the strains along a and c, and en is the strain along the m-plane normal, with relaxed value enm; tension is positive. Where ea and ec are prescribed, they are taken as positive. Coherence with GaN sets a strain −ga·x along a and, on the sidewall, −gc·x along c. V is the volume per cation.

The sidewall coefficients are sA = s11 − s12²/s11, sB = s33 − s13²/s11 and sD = s13·(1 − s12/s11). u2 and ucp are the energies per unit volume, with the normal strain relaxed, on the m-plane and c-plane.
-/

open Real

namespace StrainEnergyOfACoherentIngan

/-- At fixed strains along a and c, the derivative of the elastic energy density with respect to the strain along the m-plane normal is zero at −(s12·ea + s13·ec)/s11. -/
theorem sidewall_energy_stationary_at_relaxed_normal_strain (s11 s12 s13 s33 ea ec enm : ℝ) (hs11 : 0 < s11) (hs12 : 0 < s12) (hs13 : 0 < s13)
    (hs33 : 0 < s33) (hea : 0 < ea) (hec : 0 < ec)
    (eenm : enm = (-(s12 * ea + s13 * ec)) / s11) :
    deriv (fun en ↦ s11 * (ea ^ 2 + en ^ 2) / 2 + s33 * ec ^ 2 / 2 + s12 * ea * en + s13 * (ea + en) * ec) enm = 0 := by
  subst eenm
  have hder : HasDerivAt (fun en ↦ s11 * (ea ^ 2 + en ^ 2) / 2 + s33 * ec ^ 2 / 2 + s12 * ea * en + s13 * (ea + en) * ec) _ ((-(s12 * ea + s13 * ec)) / s11) :=
    (((((((hasDerivAt_id' _).fun_pow 2).const_add (ea ^ 2)).const_mul s11).div_const 2).add_const (s33 * ec ^ 2 / 2)).fun_add ((hasDerivAt_id' _).const_mul (s12 * ea))).fun_add ((((hasDerivAt_id' _).const_add ea).const_mul s13).mul_const ec)
  rw [hder.deriv]
  grind

/-- With the normal strain at its relaxed value, the sidewall energy density is (sA·ea² + sB·ec² + 2·sD·ea·ec)/2. -/
theorem relaxed_sidewall_energy_eq_quadratic_form (s11 s12 s13 s33 ea ec sA sB sD enm u2 : ℝ) (hs11 : 0 < s11) (hs12 : 0 < s12)
    (hs13 : 0 < s13) (hs33 : 0 < s33) (hea : 0 < ea) (hec : 0 < ec)
    (esA : sA = s11 - s12 ^ 2 / s11) (esB : sB = s33 - s13 ^ 2 / s11)
    (esD : sD = s13 * (1 - s12 / s11)) (eenm : enm = (-(s12 * ea + s13 * ec)) / s11)
    (eu2 : u2 = s11 * (ea ^ 2 + enm ^ 2) / 2 + s33 * ec ^ 2 / 2 + s12 * ea * enm + s13 * (ea + enm) * ec) :
    u2 = (sA * ea ^ 2 + sB * ec ^ 2 + 2 * sD * ea * ec) / 2 := by
  subst eu2 eenm esD esB esA
  field_simp
  ring

/-- For a c-plane layer with both in-plane strains equal to −ga·x, the derivative of the energy density with respect to the strain along c is zero at 2·s13·ga·x/s33. -/
theorem c_plane_energy_stationary_at_relaxed_normal_strain (s11 s12 s13 s33 ga x : ℝ) (hs11 : 0 < s11) (hs12 : 0 < s12) (hs13 : 0 < s13)
    (hs33 : 0 < s33) (hga : 0 < ga) (hx : 0 < x) :
    deriv (fun ec ↦ s11 * (((-ga) * x) ^ 2 + ((-ga) * x) ^ 2) / 2 + s33 * ec ^ 2 / 2 + s12 * ((-ga) * x) * ((-ga) * x) + s13 * ((-ga) * x + (-ga) * x) * ec) (2 * s13 * ga * x / s33) = 0 := by
  have hder : HasDerivAt (fun ec ↦ s11 * (((-ga) * x) ^ 2 + ((-ga) * x) ^ 2) / 2 + s33 * ec ^ 2 / 2 + s12 * ((-ga) * x) * ((-ga) * x) + s13 * ((-ga) * x + (-ga) * x) * ec) _ (2 * s13 * ga * x / s33) :=
    ((((((hasDerivAt_id' _).fun_pow 2).const_mul s33).div_const 2).const_add (s11 * (((-ga) * x) ^ 2 + ((-ga) * x) ^ 2) / 2)).add_const (s12 * ((-ga) * x) * ((-ga) * x))).fun_add ((hasDerivAt_id' _).const_mul (s13 * ((-ga) * x + (-ga) * x)))
  rw [hder.deriv]
  grind

/-- Twice the relaxed c-plane energy density, divided by the square of the in-plane strain, is 2·s11 + 2·s12 − 4·s13²/s33. -/
theorem normalized_relaxed_c_plane_energy (s11 s12 s13 s33 ga x ucp : ℝ) (hs11 : 0 < s11) (hs12 : 0 < s12) (hs13 : 0 < s13)
    (hs33 : 0 < s33) (hga : 0 < ga) (hx : 0 < x)
    (eucp : ucp = s11 * (((-ga) * x) ^ 2 + ((-ga) * x) ^ 2) / 2 + s33 * (2 * s13 * ga * x / s33) ^ 2 / 2 + s12 * ((-ga) * x) * ((-ga) * x) + s13 * ((-ga) * x + (-ga) * x) * (2 * s13 * ga * x / s33)) :
    2 * ucp / (ga * x) ^ 2 = 2 * s11 + 2 * s12 - 4 * s13 ^ 2 / s33 := by
  subst eucp
  field_simp
  ring

/-- On the c-plane, the volume per cation times the derivative of the relaxed energy density with respect to x is 2·V·(s11 + s12 − 2·s13²/s33)·ga²·x. This is the strain energy cost of exchanging one Ga for one In. -/
theorem c_plane_exchange_energy_linear_in_indium_fraction (s11 s12 s13 s33 ga x V : ℝ) (hs11 : 0 < s11) (hs12 : 0 < s12) (hs13 : 0 < s13)
    (hs33 : 0 < s33) (hga : 0 < ga) (hx : 0 < x) (hV : 0 < V) :
    V * deriv (fun x ↦ s11 * (((-ga) * x) ^ 2 + ((-ga) * x) ^ 2) / 2 + s33 * (2 * s13 * ga * x / s33) ^ 2 / 2 + s12 * ((-ga) * x) * ((-ga) * x) + s13 * ((-ga) * x + (-ga) * x) * (2 * s13 * ga * x / s33)) x = 2 * V * (s11 + s12 - 2 * s13 ^ 2 / s33) * ga ^ 2 * x := by
  have hder : HasDerivAt (fun x ↦ s11 * (((-ga) * x) ^ 2 + ((-ga) * x) ^ 2) / 2 + s33 * (2 * s13 * ga * x / s33) ^ 2 / 2 + s12 * ((-ga) * x) * ((-ga) * x) + s13 * ((-ga) * x + (-ga) * x) * (2 * s13 * ga * x / s33)) _ x :=
    ((((((((hasDerivAt_id' _).const_mul (-ga)).fun_pow 2).fun_add (((hasDerivAt_id' _).const_mul (-ga)).fun_pow 2)).const_mul s11).div_const 2).fun_add ((((((hasDerivAt_id' _).const_mul (2 * s13 * ga)).div_const s33).fun_pow 2).const_mul s33).div_const 2)).fun_add ((((hasDerivAt_id' _).const_mul (-ga)).const_mul s12).fun_mul ((hasDerivAt_id' _).const_mul (-ga)))).fun_add (((((hasDerivAt_id' _).const_mul (-ga)).fun_add ((hasDerivAt_id' _).const_mul (-ga))).const_mul s13).fun_mul (((hasDerivAt_id' _).const_mul (2 * s13 * ga)).div_const s33))
  rw [hder.deriv]
  grind

/-- With the sidewall normal relaxed and the strain along a fixed, the derivative of the energy density with respect to the strain along c is zero at −sD·ea/sB, provided sB is nonzero. -/
theorem sidewall_energy_stationary_at_free_sliding_strain (s11 s12 s13 s33 ea sB sD : ℝ) (hs11 : 0 < s11) (hs12 : 0 < s12) (hs13 : 0 < s13)
    (hs33 : 0 < s33) (hea : 0 < ea) (hne : sB ≠ 0) (esB : sB = s33 - s13 ^ 2 / s11)
    (esD : sD = s13 * (1 - s12 / s11)) :
    deriv (fun ec ↦ s11 * (ea ^ 2 + ((-(s12 * ea + s13 * ec)) / s11) ^ 2) / 2 + s33 * ec ^ 2 / 2 + s12 * ea * ((-(s12 * ea + s13 * ec)) / s11) + s13 * (ea + (-(s12 * ea + s13 * ec)) / s11) * ec) ((-sD) * ea / sB) = 0 := by
  subst esD esB
  have hder : HasDerivAt (fun ec ↦ s11 * (ea ^ 2 + ((-(s12 * ea + s13 * ec)) / s11) ^ 2) / 2 + s33 * ec ^ 2 / 2 + s12 * ea * ((-(s12 * ea + s13 * ec)) / s11) + s13 * (ea + (-(s12 * ea + s13 * ec)) / s11) * ec) _ ((-(s13 * (1 - s12 / s11))) * ea / (s33 - s13 ^ 2 / s11)) :=
    ((((((((((hasDerivAt_id' _).const_mul s13).const_add (s12 * ea)).fun_neg.div_const s11).fun_pow 2).const_add (ea ^ 2)).const_mul s11).div_const 2).fun_add ((((hasDerivAt_id' _).fun_pow 2).const_mul s33).div_const 2)).fun_add (((((hasDerivAt_id' _).const_mul s13).const_add (s12 * ea)).fun_neg.div_const s11).const_mul (s12 * ea))).fun_add (((((((hasDerivAt_id' _).const_mul s13).const_add (s12 * ea)).fun_neg.div_const s11).const_add ea).const_mul s13).fun_mul (hasDerivAt_id' _))
  rw [hder.deriv]
  grind

/-- When the strain along c is −sD·ea/sB and the normal strain is relaxed, the sidewall energy density is (sA − sD²/sB)·ea²/2, provided sB is nonzero. -/
theorem sidewall_energy_at_free_sliding_strain (s11 s12 s13 s33 ea sA sB sD : ℝ) (hs11 : 0 < s11) (hs12 : 0 < s12) (hs13 : 0 < s13)
    (hs33 : 0 < s33) (hea : 0 < ea) (hne : sB ≠ 0) (esA : sA = s11 - s12 ^ 2 / s11)
    (esB : sB = s33 - s13 ^ 2 / s11) (esD : sD = s13 * (1 - s12 / s11)) :
    s11 * (ea ^ 2 + ((-(s12 * ea + s13 * ((-sD) * ea / sB))) / s11) ^ 2) / 2 + s33 * ((-sD) * ea / sB) ^ 2 / 2 + s12 * ea * ((-(s12 * ea + s13 * ((-sD) * ea / sB))) / s11) + s13 * (ea + (-(s12 * ea + s13 * ((-sD) * ea / sB))) / s11) * ((-sD) * ea / sB) = (sA - sD ^ 2 / sB) * ea ^ 2 / 2 := by
  subst esD esB esA
  grind

/-- The sidewall penalty slope V·(sA·ga² + sB·gc² + 2·sD·ga·gc), which multiplies x in the strain energy cost of exchanging one Ga for one In, has the derivative 2·V·(sB·gc + sD·ga) with respect to the axial misfit coefficient gc. -/
theorem deriv_sidewall_penalty_slope_wrt_axial_misfit (s11 s12 s13 s33 ga gc V sB sD : ℝ) (hs11 : 0 < s11) (hs12 : 0 < s12) (hs13 : 0 < s13)
    (hs33 : 0 < s33) (hga : 0 < ga) (hgc : 0 < gc) (hV : 0 < V)
    (esB : sB = s33 - s13 ^ 2 / s11) (esD : sD = s13 * (1 - s12 / s11)) :
    deriv (fun gc ↦ V * ((s11 - s12 ^ 2 / s11) * ga ^ 2 + (s33 - s13 ^ 2 / s11) * gc ^ 2 + 2 * (s13 * (1 - s12 / s11)) * ga * gc)) gc = 2 * V * (sB * gc + sD * ga) := by
  subst esD esB
  have hder : HasDerivAt (fun gc ↦ V * ((s11 - s12 ^ 2 / s11) * ga ^ 2 + (s33 - s13 ^ 2 / s11) * gc ^ 2 + 2 * (s13 * (1 - s12 / s11)) * ga * gc)) _ gc :=
    (((((hasDerivAt_id' _).fun_pow 2).const_mul (s33 - s13 ^ 2 / s11)).const_add ((s11 - s12 ^ 2 / s11) * ga ^ 2)).fun_add ((hasDerivAt_id' _).const_mul (2 * (s13 * (1 - s12 / s11)) * ga))).const_mul V
  rw [hder.deriv]
  ring

end StrainEnergyOfACoherentIngan
